import Mathlib

/-!
# Eddy-current resistance of a circular loop on a conducting half-space

A thin circular wire loop of radius a carries a sinusoidal current of peak value I and angular frequency w. It lies on the surface of a conducting half-space with uniform conductivity s and permeability m (the vacuum value μ₀). Displacement current and the eddy currents' own field are neglected.

The substrate is treated as one secondary circuit with azimuthal current density i₂·g, where i₂ is the amplitude and the pattern g is fixed by writing the loop's vector potential in the substrate as (m·a²·I/2)·g. The resistance of this circuit, r = 4/(3·s·a), and its mutual inductance with the loop, M = 2·m·a/3, are taken as given, as are the circuit relations |i₂|/I = w·M/r and R = (w·M)²/r, where R is the series resistance the loop acquires from eddy currents.
-/

open Real

namespace EddyCurrentResistanceOfACircular

/-- With the given mutual inductance and secondary resistance, the ratio w·M/r equals w·m·s·a²/2. This is the magnitude of the eddy-current amplitude relative to the loop current. -/
theorem eddy_current_amplitude_ratio (a w s m : ℝ) (ha : 0 < a) (hw : 0 < w) (hs : 0 < s) (hm : 0 < m) :
    w * (2 * m * a / 3) / (4 / (3 * s * a)) = w * m * s * a ^ 2 / 2 := by
  field_simp
  ring

/-- With the given mutual inductance and secondary resistance, the acquired series resistance (w·M)²/r equals m²·w²·s·a³/3. -/
theorem acquired_resistance_from_secondary_circuit (a w s m : ℝ) (ha : 0 < a) (hw : 0 < w) (hs : 0 < s) (hm : 0 < m) :
    (w * 2 * m * a / 3) ^ 2 / (4 / (3 * s * a)) = m ^ 2 * w ^ 2 * s * a ^ 3 / 3 := by
  field_simp
  ring

end EddyCurrentResistanceOfACircular
